import Mathlib

/-!
# Fraction of emitted material collected by a coaxial disc: dependence on the emission exponent near n = 0

A small source emits with intensity per unit solid angle proportional to cosⁿθ, where θ is measured from the source normal and n ≥ 0 is the emission exponent. A flat disc faces it, coaxial and parallel to the source plane. Atoms fly straight and stick where they land, forming a thin film of uniform density. Let u, with 0 < u < 1, be the ratio of the film thickness at the edge to that at the centre, and let L = −ln u > 0. The geometry gives the fraction of the emitted material collected by the disc as F = 1 − uᵖ = 1 − exp(−L(n+1)/(n+3)), with p = (n+1)/(n+3). This law is taken as given. The theorems concern its dependence on n at fixed L. The line 1/3 + 2n/9 is the tangent to p at n = 0.
-/

open Real

namespace FractionOfEmittedMaterialCollectedBy

/-- At fixed L > 0, the derivative of the collected fraction F = 1 − exp(−L(n+1)/(n+3)) with respect to the emission exponent n, taken at n = 0, is (2/9) L exp(−L/3). -/
theorem collected_fraction_slope_in_emission_exponent_at_zero (L : ℝ) (hL : 0 < L) :
    deriv (fun n ↦ 1 - exp ((-L) * (n + 1) / (n + 3))) 0 = 2 / 9 * L * exp ((-L) / 3) := by
  have hder : HasDerivAt (fun n ↦ 1 - exp ((-L) * (n + 1) / (n + 3))) _ 0 :=
    ((((hasDerivAt_id' _).add_const 1).const_mul (-L)).fun_div ((hasDerivAt_id' _).add_const 3) (by positivity)).exp.const_sub 1
  rw [hder.deriv]
  ring

/-- For an emission exponent n > 0, the power p = (n+1)/(n+3) in the law for the collected fraction, minus its tangent 1/3 + 2n/9 at n = 0, equals −2n²/(9(n+3)). -/
theorem collection_law_power_minus_tangent_at_zero (n : ℝ) (hn : 0 < n) :
    (n + 1) / (n + 3) - (1 / 3 + 2 * n / 9) = (-2) * n ^ 2 / (9 * (n + 3)) := by
  field_simp
  ring

end FractionOfEmittedMaterialCollectedBy
